import Mathlib

/-!
# Field energy of the depletion layers at a stacking fault in 4H-SiC

A stacking fault in n-type 4H-SiC is modelled as a plane that binds electrons. Donors on both sides supply these electrons, which leaves a depletion layer on each side. In each layer all donors are emptied up to a sharp edge, and their charge is treated as uniform. A layer that supplies s electrons per area then has the field energy q²s³/(6·ep·N) per area, which is taken as a premise here.

n is the number of bound electrons per area of the fault, and r is the fraction of them that the right side supplies, so the left side supplies 1 − r. q is the elementary charge, ep the absolute permittivity, and N the net donor density (donors minus acceptors).
-/

open Real

namespace FieldEnergyOfTheDepletionLayers

/-- The cubes of the fractions supplied by the two sides, r and 1 − r, add up to 1/4 plus three times the square of r − 1/2. -/
theorem sum_of_cubed_supply_fractions (r : ℝ) (hr : 0 < r) :
    r ^ 3 + (1 - r) ^ 3 = 1 / 4 + 3 * (r - 1 / 2) ^ 2 := by
  ring

/-- Two depletion layers that each supply n/2 electrons per area together have the field energy q²n³/(24·ep·N) per area. -/
theorem field_energy_of_two_equal_layers (n q ep N : ℝ) (hn : 0 < n) (hq : 0 < q) (hep : 0 < ep) (hN : 0 < N) :
    2 * (q ^ 2 * (n / 2) ^ 3 / (6 * ep * N)) = q ^ 2 * n ^ 3 / (24 * ep * N) := by
  ring

end FieldEnergyOfTheDepletionLayers
